import Mathlib

/-!
# Optimum finger width of a radio-frequency field-effect transistor

A field-effect transistor in quasi-static small-signal operation has identical parallel fingers of width w_s. Each has lumped gate resistance rw = a_s·w_s + b_s (strip plus contact), gate capacitance Cw = c_s·w_s + C0_s (C0_s: end capacitance), transconductance mm_s·w_s and output conductance dd_s·w_s. Fractions k1_s of c_s·w_s and k0_s of C0_s form the gate–drain capacitance Cfw. A_s = mm_s/dd_s is the intrinsic gain, and rho_s = (1+A_s·k0_s)/(1+A_s·k1_s).

The maximum oscillation frequency f_max, where Mason's unilateral gain equals 1, is taken as given:
f_max² = (mm_s·w_s)²/[16π²·rw·Cw·(dd_s·w_s·Cw + mm_s·w_s·Cfw)].

Define the lengths wb_s = b_s/a_s, w0_s = C0_s/c_s, w1_s = rho_s·w0_s, and
Φ = (w_s+wb_s)(w_s+w0_s)(w_s+w1_s)/w_s.
The ratios pb, p0, p1 are w_s/(w_s+wb_s), w_s/(w_s+w0_s), w_s/(w_s+w1_s). The polynomial whose positive root minimises Φ is called cubic. Finally, x_s = w0_s/wb_s, and u_s is the optimum width without gate–drain feedback divided by w0_s.
-/

open Real

namespace OptimumFingerWidthOfARadio

/-- For positive parameters, f_max² equals mm_s²/[16π²·a_s·c_s²·dd_s·(1 + A_s·k1_s)·Φ], in which the finger width appears only through Φ. -/
theorem fmax_squared_eq_constant_over_phi (w_s a_s b_s c_s C0_s mm_s dd_s k0_s k1_s A_s Cfw Cw rho_s rw : ℝ) (hw_s : 0 < w_s)
    (ha_s : 0 < a_s) (hb_s : 0 < b_s) (hc_s : 0 < c_s) (hC0_s : 0 < C0_s) (hmm_s : 0 < mm_s)
    (hdd_s : 0 < dd_s) (hk0_s : 0 < k0_s) (hk1_s : 0 < k1_s) (eA_s : A_s = mm_s / dd_s)
    (eCfw : Cfw = k1_s * c_s * w_s + k0_s * C0_s) (eCw : Cw = c_s * w_s + C0_s)
    (erho_s : rho_s = (1 + A_s * k0_s) / (1 + A_s * k1_s)) (erw : rw = a_s * w_s + b_s) :
    (mm_s * w_s) ^ 2 / (16 * π ^ 2 * rw * Cw * (dd_s * w_s * Cw + mm_s * w_s * Cfw)) = mm_s ^ 2 / (16 * π ^ 2 * a_s * c_s ^ 2 * dd_s * (1 + A_s * k1_s) * (w_s + b_s / a_s) * (w_s + C0_s / c_s) * (w_s + rho_s * C0_s / c_s) / w_s) := by
  subst erw erho_s eCw eCfw eA_s
  field_simp
  ring

/-- The derivative of Φ with respect to the finger width, multiplied by w_s², is the cubic 2w_s³ + (wb_s + w0_s + w1_s)·w_s² − wb_s·w0_s·w1_s. -/
theorem width_squared_mul_deriv_phi_eq_cubic (w_s wb_s w0_s w1_s cubic : ℝ) (hw_s : 0 < w_s) (hwb_s : 0 < wb_s) (hw0_s : 0 < w0_s)
    (hw1_s : 0 < w1_s)
    (ecubic : cubic = 2 * w_s ^ 3 + (wb_s + w0_s + w1_s) * w_s ^ 2 - wb_s * w0_s * w1_s) :
    w_s ^ 2 * deriv (fun w_s ↦ (w_s + wb_s) * (w_s + w0_s) * (w_s + w1_s) / w_s) w_s = cubic := by
  subst ecubic
  have hder : HasDerivAt (fun w_s ↦ (w_s + wb_s) * (w_s + w0_s) * (w_s + w1_s) / w_s) _ w_s :=
    ((((hasDerivAt_id' _).add_const wb_s).fun_mul ((hasDerivAt_id' _).add_const w0_s)).fun_mul ((hasDerivAt_id' _).add_const w1_s)).fun_div (hasDerivAt_id' _) (by positivity)
  rw [hder.deriv]
  field_simp
  ring

/-- When w1_s = w0_s, as is the case without gate–drain feedback, the cubic factorises into (w_s + w0_s)(2w_s² + wb_s·w_s − wb_s·w0_s). -/
theorem cubic_factorises_without_feedback (w_s wb_s w0_s : ℝ) (hw_s : 0 < w_s) (hwb_s : 0 < wb_s) (hw0_s : 0 < w0_s) :
    2 * w_s ^ 3 + (wb_s + w0_s + w0_s) * w_s ^ 2 - wb_s * w0_s * w0_s = (w_s + w0_s) * (2 * w_s ^ 2 + wb_s * w_s - wb_s * w0_s) := by
  ring

/-- For x_s > 0, the normalised width u_s = 2/(1 + √(1 + 8x_s)) satisfies 2x_s·u_s² + u_s = 1. -/
theorem normalised_optimum_width_solves_quadratic (x_s u_s : ℝ) (hx_s : 0 < x_s) (eu_s : u_s = 2 / (1 + √(1 + 8 * x_s))) :
    2 * x_s * u_s ^ 2 + u_s = 1 := by
  subst eu_s
  grind

/-- At fixed finger width, the derivative of p1 with respect to ln w1_s, written as w1_s·∂p1/∂w1_s, equals −p1(1 − p1). -/
theorem deriv_p1_wrt_log_w1 (w_s w1_s p1 : ℝ) (hw_s : 0 < w_s) (hw1_s : 0 < w1_s) (ep1 : p1 = w_s / (w_s + w1_s)) :
    w1_s * deriv (fun w1_s ↦ w_s / (w_s + w1_s)) w1_s = (-p1) * (1 - p1) := by
  subst ep1
  have hder : HasDerivAt (fun w1_s ↦ w_s / (w_s + w1_s)) _ w1_s :=
    (hasDerivAt_const _ w_s).fun_div ((hasDerivAt_id' _).const_add w_s) (by positivity)
  rw [hder.deriv]
  field_simp
  ring

/-- The derivative of ln Φ with respect to ln w_s equals pb + p0 + p1 − 1. -/
theorem logarithmic_slope_of_phi (w_s wb_s w0_s w1_s p0 p1 pb : ℝ) (hw_s : 0 < w_s) (hwb_s : 0 < wb_s) (hw0_s : 0 < w0_s)
    (hw1_s : 0 < w1_s) (ep0 : p0 = w_s / (w_s + w0_s)) (ep1 : p1 = w_s / (w_s + w1_s))
    (epb : pb = w_s / (w_s + wb_s)) :
    w_s * deriv (fun w_s ↦ log ((w_s + wb_s) * (w_s + w0_s) * (w_s + w1_s) / w_s)) w_s = pb + p0 + p1 - 1 := by
  subst epb ep1 ep0
  have hder : HasDerivAt (fun w_s ↦ log ((w_s + wb_s) * (w_s + w0_s) * (w_s + w1_s) / w_s)) _ w_s :=
    (((((hasDerivAt_id' _).add_const wb_s).fun_mul ((hasDerivAt_id' _).add_const w0_s)).fun_mul ((hasDerivAt_id' _).add_const w1_s)).fun_div (hasDerivAt_id' _) (by positivity)).log (by positivity)
  rw [hder.deriv]
  field_simp

/-- For the factor (w_s + w1_s)/(w_s + w0_s) by which gate–drain feedback multiplies Φ, the derivative of its logarithm with respect to ln w_s equals p1 − p0. -/
theorem logarithmic_slope_of_feedback_factor (w_s w0_s w1_s p0 p1 : ℝ) (hw_s : 0 < w_s) (hw0_s : 0 < w0_s) (hw1_s : 0 < w1_s)
    (ep0 : p0 = w_s / (w_s + w0_s)) (ep1 : p1 = w_s / (w_s + w1_s)) :
    w_s * deriv (fun w_s ↦ log ((w_s + w1_s) / (w_s + w0_s))) w_s = p1 - p0 := by
  subst ep1 ep0
  have hder : HasDerivAt (fun w_s ↦ log ((w_s + w1_s) / (w_s + w0_s))) _ w_s :=
    (((hasDerivAt_id' _).add_const w1_s).fun_div ((hasDerivAt_id' _).add_const w0_s) (by positivity)).log (by positivity)
  rw [hder.deriv]
  field_simp

end OptimumFingerWidthOfARadio
